import Mathlib

/-!
# Aslamazov–Larkin conductivity of a film in a perpendicular field: two algebraic steps

Superconducting fluctuations add conductivity σ to a film in a perpendicular field B. The order parameter Ψ, uniform across the thickness, has free energy a∫Ψ*(ε + ξ₀²Q²)Ψ d²r, with Q = −i∇ − 2eA/ħ, ε = ln(T/T_c) and no quartic term. It relaxes under white noise with time constant τ₀ = πħ/(8k_BT). Its Landau levels have reduced energies εₙ = ε + h(2n+1), where h = ξ₀²/ℓ². The current correlator gives σ as a prefactor times the sum over n ≥ 0 of (n+1)/[εₙεₙ₊₁(εₙ+εₙ₊₁)].

In the theorems, l is the magnetic length ℓ = √(ħ/(2eB)), kT the thermal energy k_BT, th the film thickness d, ec the elementary charge e, av the energy a, xiv the length ξ₀ in the coherence length ξ₀/√ε, and hb is ħ. Further, x = ε/(2h) and uu = u = n + 1 + x.
-/

open Real

namespace AslamazovLarkinConductivityOfAFilm

/-- The prefactor of the Landau-level sum, the product of 1/(k_BT d), the squared current coupling (4eaξ₀²/ħ)², the states per area 1/(2πℓ²), (k_BT/a)², τ₀ and 1/ℓ², equals e²h²/(ħd) with h = ξ₀²/ℓ². The energy a and the thermal energy cancel. -/
theorem conductivity_prefactor_simplifies (l kT th ec av xiv hb : ℝ) (hl : 0 < l) (hkT : 0 < kT) (hth : 0 < th) (hec : 0 < ec)
    (hav : 0 < av) (hxiv : 0 < xiv) (hhb : 0 < hb) :
    1 / (kT * th) * (4 * ec * av * xiv ^ 2 / hb) ^ 2 / (2 * π * l ^ 2) * (kT / av) ^ 2 * π * hb / (8 * kT) / l ^ 2 = ec ^ 2 / (hb * th) * (xiv ^ 2 / l ^ 2) ^ 2 := by
  field_simp
  ring

/-- For positive x and u and nonzero denominators, the rescaled term (u − x)/[(u − ½)u(u + ½)] of the Landau-level sum equals 1/(u² − ¼) − x[2/(u − ½) + 2/(u + ½) − 4/u]. -/
theorem landau_sum_term_partial_fractions (x uu : ℝ) (hx : 0 < x) (huu : 0 < uu) (hne : (uu - 1 / 2) * uu * (uu + 1 / 2) ≠ 0)
    (hne1 : uu ^ 2 - 1 / 4 ≠ 0) (hne2 : uu - 1 / 2 ≠ 0) :
    (uu - x) / ((uu - 1 / 2) * uu * (uu + 1 / 2)) = 1 / (uu ^ 2 - 1 / 4) - x * (2 / (uu - 1 / 2) + 2 / (uu + 1 / 2) - 4 / uu) := by
  grind

end AslamazovLarkinConductivityOfAFilm
